import Mathlib

/-!
# Oxygen potential of a perovskite with a rigid electron band

The crystal La₁₋ₓSrₓCoO₃₋δ exchanges oxygen with an ideal gas. Its vacancies are randomly distributed, and its electrons fill a rigid band with a constant density of states. The oxygen potential Δμ, the chemical potential of O₂ relative to the standard gas at the same temperature, is then

Δμ = Em − TT·Sm − 4(2d − x)/g − 2·kk·TT·ln(d/(3 − d)).

Here d is the vacancy content δ and x the strontium content, both per formula unit, g is the density of states per formula unit for both spins, kk is the Boltzmann constant and TT is the temperature. The constants Em and Sm, per O₂ molecule and here taken as positive, define the part Em − TT·Sm, which combines the lattice, band-reference and standard-gas terms and is assumed linear in temperature.
-/

open Real

namespace OxygenPotentialOfAPerovskiteWith

/-- The partial enthalpy of oxygen incorporation, −TT² times the temperature derivative of Δμ/TT at fixed vacancy content, equals Em − 4(2d − x)/g. -/
theorem partial_enthalpy_from_gibbs_helmholtz (d x g Em Sm kk TT : ℝ) (hd : 0 < d) (hx : 0 < x) (hg : 0 < g) (hEm : 0 < Em)
    (hSm : 0 < Sm) (hkk : 0 < kk) (hTT : 0 < TT) (hne : 3 - d ≠ 0) :
    (-TT ^ 2) * deriv (fun TT ↦ (Em - TT * Sm - 4 * (2 * d - x) / g - 2 * kk * TT * log (d / (3 - d))) / TT) TT = Em - 4 * (2 * d - x) / g := by
  have hder : HasDerivAt (fun TT ↦ (Em - TT * Sm - 4 * (2 * d - x) / g - 2 * kk * TT * log (d / (3 - d))) / TT) _ TT :=
    (((((hasDerivAt_id' _).mul_const Sm).const_sub Em).sub_const (4 * (2 * d - x) / g)).fun_sub (((hasDerivAt_id' _).const_mul (2 * kk)).mul_const (log (d / (3 - d))))).fun_div (hasDerivAt_id' _) (by positivity)
  rw [hder.deriv]
  field_simp
  ring

/-- The partial entropy of oxygen incorporation, minus the temperature derivative of Δμ at fixed vacancy content, equals Sm + 2·kk·ln(d/(3 − d)). -/
theorem partial_entropy_from_temperature_derivative (d x g Em Sm kk TT : ℝ) (hd : 0 < d) (hx : 0 < x) (hg : 0 < g) (hEm : 0 < Em)
    (hSm : 0 < Sm) (hkk : 0 < kk) (hTT : 0 < TT) (hne : 3 - d ≠ 0) :
    -deriv (fun TT ↦ Em - TT * Sm - 4 * (2 * d - x) / g - 2 * kk * TT * log (d / (3 - d))) TT = Sm + 2 * kk * log (d / (3 - d)) := by
  have hder : HasDerivAt (fun TT ↦ Em - TT * Sm - 4 * (2 * d - x) / g - 2 * kk * TT * log (d / (3 - d))) _ TT :=
    ((((hasDerivAt_id' _).mul_const Sm).const_sub Em).sub_const (4 * (2 * d - x) / g)).fun_sub (((hasDerivAt_id' _).const_mul (2 * kk)).mul_const (log (d / (3 - d))))
  rw [hder.deriv]
  ring

/-- At fixed temperature, the derivative of Δμ with respect to the vacancy content d is −8/g − 6·kk·TT/(d(3 − d)). -/
theorem oxygen_potential_deriv_vacancy_content (d x g Em Sm kk TT : ℝ) (hd : 0 < d) (hx : 0 < x) (hg : 0 < g) (hEm : 0 < Em)
    (hSm : 0 < Sm) (hkk : 0 < kk) (hTT : 0 < TT) (hne : 3 - d ≠ 0) (hne1 : d * (3 - d) ≠ 0) :
    deriv (fun d ↦ Em - TT * Sm - 4 * (2 * d - x) / g - 2 * kk * TT * log (d / (3 - d))) d = (-8) / g - 6 * kk * TT / (d * (3 - d)) := by
  have hder : HasDerivAt (fun d ↦ Em - TT * Sm - 4 * (2 * d - x) / g - 2 * kk * TT * log (d / (3 - d))) _ d :=
    ((((((hasDerivAt_id' _).const_mul 2).sub_const x).const_mul 4).div_const g).const_sub (Em - TT * Sm)).fun_sub ((((hasDerivAt_id' _).fun_div ((hasDerivAt_id' _).const_sub 3) hne).log (by positivity)).const_mul (2 * kk * TT))
  rw [hder.deriv]
  field_simp
  ring

end OxygenPotentialOfAPerovskiteWith
